import Mathlib

/-!
# Ion dose in atomic layer etching: residue, sputtering and synergy

In ion-driven atomic layer etching, the top unit of each of Ns sites per area is modified, without removal. Ions then land uniformly at random, with dose Ds (ions per area). On average an ion removes Yms modified units from a modified site, or Ybs unmodified units from a bare site. Both yields are dose-independent; nothing is redeposited or modified anew. The reduced dose is x = Yms·Ds/Ns, and q = Ybs/Yms. The modified fraction is exp(−x); the unmodified material sputtered per site is q·g(x), with g(x) = x−1+exp(−x). Their sum is the error; v is an offset of x from the error-minimising value. Synergy is the fraction of total removal exceeding what the same dose sputters from an unmodified surface. The assumed threshold laws are Yms = am1·(z/zm−1) and Ybs = ab1·(z/zb−1), where z, zm, zb are square roots of the ion energy and respective threshold energies.
-/

open Real

namespace IonDoseInAtomicLayerEtching

/-- The modified fraction θ = exp(−Yms·Ds/Ns) satisfies the rate equation Ns·dθ/dDs = −Yms·θ at every positive dose. -/
theorem modified_fraction_satisfies_rate_equation (Ns Yms Ds : ℝ) (hNs : 0 < Ns) (hYms : 0 < Yms) (hDs : 0 < Ds) :
    Ns * deriv (fun Ds ↦ exp ((-Yms) * Ds / Ns)) Ds = (-Yms) * exp ((-Yms) * Ds / Ns) := by
  have hder : HasDerivAt (fun Ds ↦ exp ((-Yms) * Ds / Ns)) _ Ds :=
    (((hasDerivAt_id' _).const_mul (-Yms)).div_const Ns).exp
  rw [hder.deriv]
  field_simp

/-- The unmodified material sputtered per area, Ybs·(Ds − (Ns/Yms)·(1 − exp(−Yms·Ds/Ns))), equals Ns·q·g(x) with q = Ybs/Yms and x = Yms·Ds/Ns. -/
theorem sputtered_amount_in_reduced_variables (Ns Yms Ybs Ds : ℝ) (hNs : 0 < Ns) (hYms : 0 < Yms) (hYbs : 0 < Ybs) (hDs : 0 < Ds) :
    Ybs * (Ds - Ns / Yms * (1 - exp ((-Yms) * Ds / Ns))) = Ns * (Ybs / Yms) * (Yms * Ds / Ns - 1 + exp (-(Yms * Ds / Ns))) := by
  field_simp
  ring

/-- The error per site, (1 + q)·exp(−x) + q·(x − 1), has the derivative q − (1 + q)·exp(−x) with respect to the reduced dose x. -/
theorem error_derivative_in_reduced_dose (x q : ℝ) (hx : 0 < x) (hq : 0 < q) :
    deriv (fun x ↦ (1 + q) * exp (-x) + q * (x - 1)) x = q - (1 + q) * exp (-x) := by
  have hder : HasDerivAt (fun x ↦ (1 + q) * exp (-x) + q * (x - 1)) _ x :=
    ((hasDerivAt_id' _).fun_neg.exp.const_mul (1 + q)).fun_add (((hasDerivAt_id' _).sub_const 1).const_mul q)
  rw [hder.deriv]
  ring

/-- The identity g(−v) − g(v) = 2·(sinh v − v) holds for every real v. Its left side is the extra error of an underdose by v minus that of an overdose by v, divided by q. -/
theorem underdose_overdose_difference_eq_sinh (v : ℝ) :
    (-v) - 1 + exp v - (v - 1 + exp (-v)) = 2 * (sinh v - v) := by
  simp only [Real.sinh_eq, Real.cosh_eq, Real.tanh_eq_sinh_div_cosh]
  field_simp
  ring

/-- For q ≠ 1, the reciprocal of the synergy, which is the total removal per site (1 − q)·(1 − exp(−x)) + q·x divided by (1 − q)·(1 − exp(−x)), equals 1 + (q/(1 − q))·x/(1 − exp(−x)). -/
theorem reciprocal_synergy_formula (x q : ℝ) (hx : 0 < x) (hq : 0 < q) (hne : (1 - q) * (1 - exp (-x)) ≠ 0)
    (hne1 : 1 - exp (-x) ≠ 0) (hne2 : 1 - q ≠ 0) :
    ((1 - q) * (1 - exp (-x)) + q * x) / ((1 - q) * (1 - exp (-x))) = 1 + q / (1 - q) * x / (1 - exp (-x)) := by
  field_simp

/-- For x > 0, the dose-dependent factor x/(1 − exp(−x)) in the reciprocal synergy has the derivative (1 − (1 + x)·exp(−x))/(1 − exp(−x))² with respect to x. -/
theorem reciprocal_synergy_dose_factor_derivative (x : ℝ) (hx : 0 < x) (hne : 1 - exp (-x) ≠ 0) (hne1 : (1 - exp (-x)) ^ 2 ≠ 0) :
    deriv (fun x ↦ x / (1 - exp (-x))) x = (1 - (1 + x) * exp (-x)) / (1 - exp (-x)) ^ 2 := by
  have hder : HasDerivAt (fun x ↦ x / (1 - exp (-x))) _ x :=
    (hasDerivAt_id' _).fun_div ((hasDerivAt_id' _).fun_neg.exp.const_sub 1) hne
  rw [hder.deriv]
  ring

/-- Under the threshold laws and for z ≠ zm, the ratio of the bare-site yield to the modified-site yield equals the constant (ab1/am1)·(zm/zb) times (z − zb)/(z − zm). -/
theorem yield_ratio_from_threshold_laws (z zm zb am1 ab1 : ℝ) (hz : 0 < z) (hzm : 0 < zm) (hzb : 0 < zb) (ham1 : 0 < am1)
    (hab1 : 0 < ab1) (hne : am1 * (z / zm - 1) ≠ 0) (hne1 : z - zm ≠ 0) :
    ab1 * (z / zb - 1) / (am1 * (z / zm - 1)) = ab1 / am1 * (zm / zb) * (z - zb) / (z - zm) := by
  field_simp

/-- For z ≠ zm, the energy-dependent factor (z − zb)/(z − zm) of the yield ratio has the derivative (zb − zm)/(z − zm)² with respect to z, the square root of the ion energy. -/
theorem yield_ratio_energy_factor_derivative (z zm zb : ℝ) (hz : 0 < z) (hzm : 0 < zm) (hzb : 0 < zb) (hne : z - zm ≠ 0)
    (hne1 : (z - zm) ^ 2 ≠ 0) :
    deriv (fun z ↦ (z - zb) / (z - zm)) z = (zb - zm) / (z - zm) ^ 2 := by
  have hder : HasDerivAt (fun z ↦ (z - zb) / (z - zm)) _ z :=
    ((hasDerivAt_id' _).sub_const zb).fun_div ((hasDerivAt_id' _).sub_const zm) hne
  rw [hder.deriv]
  ring

end IonDoseInAtomicLayerEtching
